import Mathlib

/-!
# Derivative and antiderivative of the Laplace integrand for MP2 energy denominators

In periodic MP2 for a closed-shell insulator, the denominator Δ = E_a + E_b − E_i − E_j (virtual minus occupied orbital energies) is at least Δ_min > 0. With x = Δ/Δ_min, the Laplace integral 1/x = ∫₀^∞ exp(−xt) dt is approximated by the trapezoid rule on logarithmically spaced nodes t, which separates the four orbital indices. In the real variable v = ln(xt), the integral becomes 1/x = (1/x) ∫ g(v) dv over the whole real line, with the integrand g(v) = exp(v − exp v). The theorems give the derivative and an antiderivative of g, two calculus steps used in bounding the contribution of the nodes omitted at large t. In both, v is any real number and deriv is the derivative with respect to v.
-/

open Real

namespace DerivativeAndAntiderivativeOfTheLaplace

/-- For every real v, the derivative of the Laplace integrand g(v) = exp(v − exp v) with respect to v is (1 − exp v) g(v). -/
theorem deriv_laplace_integrand (v : ℝ) :
    deriv (fun v ↦ exp (v - exp v)) v = (1 - exp v) * exp (v - exp v) := by
  have hder : HasDerivAt (fun v ↦ exp (v - exp v)) _ v :=
    ((hasDerivAt_id' _).fun_sub (hasDerivAt_id' _).exp).exp
  rw [hder.deriv]
  ring

/-- For every real v, the derivative of −exp(−exp v) with respect to v is the Laplace integrand g(v) = exp(v − exp v). -/
theorem antiderivative_of_laplace_integrand (v : ℝ) :
    deriv (fun v ↦ -exp (-exp v)) v = exp (v - exp v) := by
  have hder : HasDerivAt (fun v ↦ -exp (-exp v)) _ v :=
    (hasDerivAt_id' _).exp.fun_neg.exp.fun_neg
  rw [hder.deriv]
  simp only [Real.exp_add, Real.exp_sub, Real.exp_neg]
  field_simp

end DerivativeAndAntiderivativeOfTheLaplace
